import Mathlib

/-!
# Gas film damping of a perforated plate

A rigid plate of thickness t moves at speed v towards a parallel fixed substrate, across a thin gas film of thickness d. A round hole of radius a sits at the centre of a circular cell of outer radius b, which no gas crosses. The gas is incompressible and its inertia is neglected. It has viscosity mu and slips at both film walls with slip length lam. The height above the substrate is z, and p1 is the radial pressure gradient dp/dr, where p is the excess over ambient pressure and r the distance from the hole's axis. The effective viscosity ms stands for mu/(1 + 6·lam/d). The hole's resistance is neglected in the film pressure, so p = 0 at r = a. It is then estimated separately from Poiseuille flow without slip. Damping coefficients are force divided by v.
-/

open Real

namespace GasFilmDampingOfAPerforated

/-- At the substrate, z = 0, the radial gas velocity −p1/(2·mu)·(z(d − z) + lam·d) equals lam times its derivative with respect to z. -/
theorem velocity_profile_satisfies_slip_at_substrate (d lam mu p1 : ℝ) (hd : 0 < d) (hlam : 0 < lam) (hmu : 0 < mu) (hp1 : 0 < p1) :
    (-(p1 / (2 * mu))) * (0 * (d - 0) + lam * d) = lam * deriv (fun z ↦ (-(p1 / (2 * mu))) * (z * (d - z) + lam * d)) 0 := by
  have hder : HasDerivAt (fun z ↦ (-(p1 / (2 * mu))) * (z * (d - z) + lam * d)) _ 0 :=
    (((hasDerivAt_id' _).fun_mul ((hasDerivAt_id' _).const_sub d)).add_const (lam * d)).const_mul (-(p1 / (2 * mu)))
  rw [hder.deriv]
  ring

/-- At the plate, z = d, the same radial gas velocity equals −lam times its derivative with respect to z. -/
theorem velocity_profile_satisfies_slip_at_plate (d lam mu p1 : ℝ) (hd : 0 < d) (hlam : 0 < lam) (hmu : 0 < mu) (hp1 : 0 < p1) :
    (-(p1 / (2 * mu))) * (d * (d - d) + lam * d) = (-lam) * deriv (fun z ↦ (-(p1 / (2 * mu))) * (z * (d - z) + lam * d)) d := by
  have hder : HasDerivAt (fun z ↦ (-(p1 / (2 * mu))) * (z * (d - z) + lam * d)) _ d :=
    (((hasDerivAt_id' _).fun_mul ((hasDerivAt_id' _).const_sub d)).add_const (lam * d)).const_mul (-(p1 / (2 * mu)))
  rw [hder.deriv]
  ring

/-- The film pressure 6·ms·v/d³·(b² ln(r/a) − (r² − a²)/2) is zero at the edge of the hole, r = a. -/
theorem film_pressure_vanishes_at_hole_edge (a b d ms v : ℝ) (ha : 0 < a) (hb : 0 < b) (hd : 0 < d) (hms : 0 < ms) (hv : 0 < v) :
    6 * ms * v / d ^ 3 * (b ^ 2 * log (a / a) - (a ^ 2 - a ^ 2) / 2) = 0 := by
  norm_num

/-- The damping coefficient 8π·mu·t·(b/a)⁴ due to the hole's resistance, divided by the prefactor 12π·ms·b⁴/d³ of the film damping coefficient, equals (2/3)·t·d³·(1 + 6·lam/d)/a⁴. -/
theorem hole_damping_over_film_damping_prefactor (a b d lam mu t : ℝ) (ha : 0 < a) (hb : 0 < b) (hd : 0 < d) (hlam : 0 < lam)
    (hmu : 0 < mu) (ht : 0 < t) :
    8 * π * mu * t * (b / a) ^ 4 / (12 * π * (mu / (1 + 6 * lam / d)) * b ^ 4 / d ^ 3) = 2 / 3 * t * d ^ 3 * (1 + 6 * lam / d) / a ^ 4 := by
  field_simp
  ring

end GasFilmDampingOfAPerforated
